import Mathlib

/-!
# Temperature of the high-energy electron tail in a field with optical-phonon scattering

Electrons in a spherical parabolic band are driven by a uniform field of magnitude F and scattered isotropically by optical phonons of a single energy w. The phonons are in equilibrium with the lattice and have mean occupation N; mm = 2N + 1. The mean free path λ is inversely proportional to mm at fixed coupling, so p = qFλ·mm does not depend on mm, and p/mm = qFλ is the energy gained over one mean free path along the force (q is the elementary charge).

At energies far above w, the isotropic part of the distribution is taken to fall as exp(−ε/t), where ε is the kinetic energy and t = kTₑ is the tail temperature in energy units. To first order in the angular expansion, and for a distribution varying slowly over w, t = mm·w/2 + p²/(3·w·mm). E0 is the interval between two tail energies.
-/

open Real

namespace TemperatureOfTheHighEnergyElectron

/-- The derivative of the tail temperature mm·w/2 + p²/(3·w·mm) with respect to mm, at fixed w and p, is w/2 − (p/mm)²/(3·w). -/
theorem deriv_tail_temperature_wrt_phonon_factor (w p mm : ℝ) (hw : 0 < w) (hp : 0 < p) (hmm : 0 < mm) :
    deriv (fun mm ↦ mm * w / 2 + p ^ 2 / (3 * w * mm)) mm = w / 2 - (p / mm) ^ 2 / (3 * w) := by
  have hder : HasDerivAt (fun mm ↦ mm * w / 2 + p ^ 2 / (3 * w * mm)) _ mm :=
    (((hasDerivAt_id' _).mul_const w).div_const 2).fun_add ((hasDerivAt_const _ (p ^ 2)).fun_div ((hasDerivAt_id' _).const_mul (3 * w)) (by positivity))
  rw [hder.deriv]
  field_simp
  ring

/-- The ratio exp(−E0/t) of the distribution at two tail energies separated by E0 has the relative derivative E0/t² with respect to t. -/
theorem relative_deriv_tail_ratio_wrt_tail_temperature (t E0 : ℝ) (ht : 0 < t) (hE0 : 0 < E0) :
    deriv (fun t ↦ exp ((-E0) / t)) t / exp ((-E0) / t) = E0 / t ^ 2 := by
  have hder : HasDerivAt (fun t ↦ exp ((-E0) / t)) _ t :=
    ((hasDerivAt_const _ (-E0)).fun_div (hasDerivAt_id' _) (by positivity)).exp
  rw [hder.deriv]
  field_simp
  ring

end TemperatureOfTheHighEnergyElectron
